import Mathlib

/-!
# Floppy modes of a sphere packing cut into cubes

Equal frictionless spheres of diameter sg and mass m repel each other on contact with stiffness k. Their packing has on average 6 + d contacts per sphere, spread evenly in space and isotropic in direction. It is divided into cubes of side L, and the contacts crossing the faces are cut. To leading order, the cut network has at least 9·sg/(2·L) − d/2 floppy modes per sphere.

Multiplying a floppy mode by the envelope |sin(πx/L) sin(πy/L) sin(πz/L)| gives a trial displacement of the uncut packing. A, B and C are the squares of the three sines. With contact forces neglected, the Rayleigh quotient of the trial displacements for the squared angular frequency is taken to be at most om² = lam·w0²·(sg/L)², where w0 = √(k/m) and lam is a dimensionless constant.
-/

open Real

namespace FloppyModesOfASpherePacking

/-- The eight products in which each of the squared sines A, B and C appears either as itself or as one minus itself add up to 1. -/
theorem sum_of_eight_envelope_products_eq_one (A B C : ℝ) (hA : 0 < A) (hB : 0 < B) (hC : 0 < C) :
    (1 - A) * B * C + A * (1 - B) * C + A * B * (1 - C) + A * B * C + (1 - A) * (1 - B) * C + (1 - A) * B * (1 - C) + A * (1 - B) * (1 - C) + (1 - A) * (1 - B) * (1 - C) = 1 := by
  ring

/-- For cubes of side L = √lam·w0·sg/om, the lower bound 9·sg/(2·L) − d/2 on the number of floppy modes per sphere equals the slope 9/(2·√lam·w0) multiplied by the difference om − √lam·w0·d/9. -/
theorem floppy_mode_bound_linear_in_frequency (sg om w0 lam d : ℝ) (hsg : 0 < sg) (hom : 0 < om) (hw0 : 0 < w0) (hlam : 0 < lam)
    (hd : 0 < d) :
    9 * sg / (2 * (√lam * w0 * sg / om)) - d / 2 = 9 / (2 * √lam * w0) * (om - √lam * w0 * d / 9) := by
  field_simp

end FloppyModesOfASpherePacking
